import Mathlib

/-!
# Counting enantiomeric pairs and achiral isomers of substituted allenes

The rigid allene skeleton (D₂d: four rotations, four improper operations) has four sites, each carrying one of k kinds of achiral ligand in unrestricted supply. These counts are premises. The numbers of fixed arrangements sum to fixProper = k⁴ + 3k² over rotations and fixImproper = 2k³ + 2k over improper operations. By Burnside's lemma, nR = fixProper/4 counts isomers (orbits under rotations) and nG = (fixProper + fixImproper)/8 counts orbits under the full group. Further, nPair = nR − nG counts enantiomeric pairs, nAch = fixImproper/4 achiral isomers, and mUnlike = k(k − 1)/2 the types of allene end bearing two different ligands.

For counting by composition, x, y, z, t mark four ligand kinds; p1, p2, p4 are the sums of their first, second and fourth powers; ZR, ZG, ZA are the generating polynomials for nR, nG, nAch. All variables are real.
-/

open Real

namespace CountingEnantiomericPairsAndAchiralIsomers

/-- The Burnside average over all eight operations, which counts the orbits under the full group, equals (k⁴ + 2k³ + 3k² + 2k)/8. -/
theorem full_group_orbit_count (k fixImproper fixProper nG : ℝ) (hk : 0 < k)
    (efixImproper : fixImproper = 2 * k ^ 3 + 2 * k)
    (efixProper : fixProper = k ^ 4 + 3 * k ^ 2) (enG : nG = (fixProper + fixImproper) / 8) :
    nG = (k ^ 4 + 2 * k ^ 3 + 3 * k ^ 2 + 2 * k) / 8 := by
  subst enG efixProper efixImproper
  ring

/-- The number of enantiomeric pairs of the allene, taken as nR − nG, equals (k⁴ − 2k³ + 3k² − 2k)/8. -/
theorem enantiomeric_pair_count_expanded (k fixImproper fixProper nG nR nPair : ℝ) (hk : 0 < k)
    (efixImproper : fixImproper = 2 * k ^ 3 + 2 * k)
    (efixProper : fixProper = k ^ 4 + 3 * k ^ 2) (enG : nG = (fixProper + fixImproper) / 8)
    (enR : nR = fixProper / 4) (enPair : nPair = nR - nG) :
    nPair = (k ^ 4 - 2 * k ^ 3 + 3 * k ^ 2 - 2 * k) / 8 := by
  subst enPair enR enG efixProper efixImproper
  ring

/-- The number of enantiomeric pairs of the allene, taken as nR − nG, factorises as k(k − 1)(k² − k + 2)/8. -/
theorem enantiomeric_pair_count_factored (k fixImproper fixProper nG nR nPair : ℝ) (hk : 0 < k)
    (efixImproper : fixImproper = 2 * k ^ 3 + 2 * k)
    (efixProper : fixProper = k ^ 4 + 3 * k ^ 2) (enG : nG = (fixProper + fixImproper) / 8)
    (enR : nR = fixProper / 4) (enPair : nPair = nR - nG) :
    nPair = k * (k - 1) * (k ^ 2 - k + 2) / 8 := by
  subst enPair enR enG efixProper efixImproper
  ring

/-- The number of achiral isomers of the allene, taken as a quarter of the fixed-arrangement sum over improper operations, equals k(k² + 1)/2. -/
theorem achiral_isomer_count_factored (k fixImproper nAch : ℝ) (hk : 0 < k) (efixImproper : fixImproper = 2 * k ^ 3 + 2 * k)
    (enAch : nAch = fixImproper / 4) :
    nAch = k * (k ^ 2 + 1) / 2 := by
  subst enAch efixImproper
  ring

/-- For the allene counts, twice the number of orbits under the full group minus the number of orbits under rotations equals the number of achiral isomers obtained from the improper operations. -/
theorem achiral_count_from_orbit_counts (k fixImproper nAch fixProper nG nR : ℝ) (hk : 0 < k)
    (efixImproper : fixImproper = 2 * k ^ 3 + 2 * k) (enAch : nAch = fixImproper / 4)
    (efixProper : fixProper = k ^ 4 + 3 * k ^ 2) (enG : nG = (fixProper + fixImproper) / 8)
    (enR : nR = fixProper / 4) :
    2 * nG - nR = nAch := by
  subst enR enG efixProper enAch efixImproper
  ring

/-- For the allene counts, the number of isomers equals the number of achiral isomers plus twice the number of enantiomeric pairs. -/
theorem isomer_count_eq_achiral_plus_twice_pairs (k fixImproper nAch fixProper nG nR nPair : ℝ) (hk : 0 < k)
    (efixImproper : fixImproper = 2 * k ^ 3 + 2 * k) (enAch : nAch = fixImproper / 4)
    (efixProper : fixProper = k ^ 4 + 3 * k ^ 2) (enG : nG = (fixProper + fixImproper) / 8)
    (enR : nR = fixProper / 4) (enPair : nPair = nR - nG) :
    nR = nAch + 2 * nPair := by
  subst enPair enR enG efixProper enAch efixImproper
  ring

/-- The number of enantiomeric pairs from Burnside's lemma equals mUnlike(mUnlike + 1)/2, the expression for choosing two unlike ends with repetition allowed. -/
theorem pair_count_from_unlike_ends (k mUnlike fixImproper fixProper nG nR nPair : ℝ) (hk : 0 < k)
    (emUnlike : mUnlike = k * (k - 1) / 2) (efixImproper : fixImproper = 2 * k ^ 3 + 2 * k)
    (efixProper : fixProper = k ^ 4 + 3 * k ^ 2) (enG : nG = (fixProper + fixImproper) / 8)
    (enR : nR = fixProper / 4) (enPair : nPair = nR - nG) :
    nPair = mUnlike * (mUnlike + 1) / 2 := by
  subst enPair enR enG efixProper efixImproper emUnlike
  ring

/-- The number of achiral isomers obtained from the improper operations equals k(k + 1)/2 + k·mUnlike. The first term is the expression for choosing two like ends (each bearing two equal ligands), the second for one like and one unlike end. -/
theorem achiral_count_from_like_and_unlike_ends (k mUnlike fixImproper nAch : ℝ) (hk : 0 < k) (emUnlike : mUnlike = k * (k - 1) / 2)
    (efixImproper : fixImproper = 2 * k ^ 3 + 2 * k) (enAch : nAch = fixImproper / 4) :
    nAch = k * (k + 1) / 2 + k * mUnlike := by
  subst enAch efixImproper emUnlike
  ring

/-- For four ligand kinds, the generating polynomials ZG = (p1⁴ + 2·p1²·p2 + 3·p2² + 2·p4)/8 and ZR = (p1⁴ + 3·p2²)/4 satisfy 2·ZG − ZR = ZA, where ZA = (p1²·p2 + p4)/2 is the polynomial for achiral isomers. -/
theorem achiral_generating_polynomial_identity (x y z t p1 p2 p4 ZA ZG ZR : ℝ) (ep1 : p1 = x + y + z + t)
    (ep2 : p2 = x ^ 2 + y ^ 2 + z ^ 2 + t ^ 2) (ep4 : p4 = x ^ 4 + y ^ 4 + z ^ 4 + t ^ 4)
    (eZA : ZA = (p1 ^ 2 * p2 + p4) / 2)
    (eZG : ZG = (p1 ^ 4 + 2 * p1 ^ 2 * p2 + 3 * p2 ^ 2 + 2 * p4) / 8)
    (eZR : ZR = (p1 ^ 4 + 3 * p2 ^ 2) / 4) :
    2 * ZG - ZR = ZA := by
  subst eZR eZG eZA ep4 ep2 ep1
  ring

end CountingEnantiomericPairsAndAchiralIsomers
